import Mathlib

/-!
# Zone refining of silicon with evaporation of phosphorus

A silicon rod with uniform phosphorus concentration is zoned once in vacuum. The molten zone has constant length L and speed and is fully mixed. Solid and liquid have equal density, and silicon loss is neglected. The freezing solid takes up k times the liquid concentration. Phosphorus evaporates with a flux E times the liquid concentration and does not return. The number q is E times the free melt surface, divided by zone speed times rod cross-section. The freezing interface is at distance x from the head of the rod.

Concentrations are relative to the feed: liq in the melt and prof in the refrozen solid, both for a first zone that starts at feed concentration, and stand in the solid if the first zone starts its travel at b times the feed concentration. The plateau k/(k + q) is the solid concentration far from the head, and f is a chosen value for it.
-/

open Real

namespace ZoneRefiningOfSiliconWithEvaporation

/-- The melt concentration liq satisfies the phosphorus balance of the zone: L times its derivative with respect to x equals the feed term 1 minus the loss (k + q) · liq by freezing and evaporation. -/
theorem melt_concentration_satisfies_zone_balance (k q L x liq : ℝ) (hk : 0 < k) (hq : 0 < q) (hL : 0 < L) (hx : 0 < x)
    (eliq : liq = 1 / (k + q) + (1 - 1 / (k + q)) * exp ((-(k + q)) * x / L)) :
    L * deriv (fun x ↦ 1 / (k + q) + (1 - 1 / (k + q)) * exp ((-(k + q)) * x / L)) x = 1 - (k + q) * liq := by
  subst eliq
  have hder : HasDerivAt (fun x ↦ 1 / (k + q) + (1 - 1 / (k + q)) * exp ((-(k + q)) * x / L)) _ x :=
    ((((hasDerivAt_id' _).const_mul (-(k + q))).div_const L).exp.const_mul (1 - 1 / (k + q))).const_add (1 / (k + q))
  rw [hder.deriv]
  field_simp
  ring

/-- At x = 0 the formula for the melt concentration gives the feed concentration. -/
theorem melt_starts_at_feed_concentration (k q L : ℝ) (hk : 0 < k) (hq : 0 < q) (hL : 0 < L) :
    1 / (k + q) + (1 - 1 / (k + q)) * exp ((-(k + q)) * 0 / L) = 1 := by
  norm_num

/-- For q = 0 the concentration profile of the solid becomes 1 − (1 − k) exp(−kx/L). -/
theorem solid_profile_without_evaporation (k L x : ℝ) (hk : 0 < k) (hL : 0 < L) (hx : 0 < x) (hne : k + 0 ≠ 0) :
    k / (k + 0) + k * (1 - 1 / (k + 0)) * exp ((-(k + 0)) * x / L) = 1 - (1 - k) * exp ((-k) * x / L) := by
  field_simp
  ring

/-- The derivative of the solid concentration with respect to x is k(1 − k − q)/L · exp(−(k + q)x/L). -/
theorem slope_of_solid_profile (k q L x : ℝ) (hk : 0 < k) (hq : 0 < q) (hL : 0 < L) (hx : 0 < x) :
    deriv (fun x ↦ k / (k + q) + k * (1 - 1 / (k + q)) * exp ((-(k + q)) * x / L)) x = k * (1 - k - q) / L * exp ((-(k + q)) * x / L) := by
  have hder : HasDerivAt (fun x ↦ k / (k + q) + k * (1 - 1 / (k + q)) * exp ((-(k + q)) * x / L)) _ x :=
    ((((hasDerivAt_id' _).const_mul (-(k + q))).div_const L).exp.const_mul (k * (1 - 1 / (k + q)))).const_add (k / (k + q))
  rw [hder.deriv]
  field_simp
  ring

/-- The deviation of the solid concentration prof from the plateau k/(k + q), divided by that plateau, is (k + q − 1) exp(−(k + q)x/L). -/
theorem relative_deviation_from_plateau (k q L x prof : ℝ) (hk : 0 < k) (hq : 0 < q) (hL : 0 < L) (hx : 0 < x)
    (eprof : prof = k / (k + q) + k * (1 - 1 / (k + q)) * exp ((-(k + q)) * x / L)) :
    prof * (k + q) / k - 1 = (k + q - 1) * exp ((-(k + q)) * x / L) := by
  subst eprof
  field_simp
  ring

/-- The solid concentration stand, for a first zone that starts at b times the feed concentration, satisfies the zone balance written for the solid: L times its derivative with respect to x equals k − (k + q) · stand. -/
theorem solid_profile_after_holding_satisfies_balance (k q L x b stand : ℝ) (hk : 0 < k) (hq : 0 < q) (hL : 0 < L) (hx : 0 < x) (hb : 0 < b)
    (estand : stand = k / (k + q) + k * (b - 1 / (k + q)) * exp ((-(k + q)) * x / L)) :
    L * deriv (fun x ↦ k / (k + q) + k * (b - 1 / (k + q)) * exp ((-(k + q)) * x / L)) x = k - (k + q) * stand := by
  subst estand
  have hder : HasDerivAt (fun x ↦ k / (k + q) + k * (b - 1 / (k + q)) * exp ((-(k + q)) * x / L)) _ x :=
    ((((hasDerivAt_id' _).const_mul (-(k + q))).div_const L).exp.const_mul (k * (b - 1 / (k + q)))).const_add (k / (k + q))
  rw [hder.deriv]
  field_simp
  ring

/-- If the first zone starts its travel at b times the feed concentration, the profile formula gives a solid concentration of k · b at the head of the rod. -/
theorem head_concentration_after_holding (k q L b : ℝ) (hk : 0 < k) (hq : 0 < q) (hL : 0 < L) (hb : 0 < b) :
    k / (k + q) + k * (b - 1 / (k + q)) * exp ((-(k + q)) * 0 / L) = k * b := by
  simp
  ring

/-- With q = k(1 − f)/f, the plateau k/(k + q) equals the chosen fraction f of the feed concentration. -/
theorem evaporation_ratio_for_chosen_plateau (k f : ℝ) (hk : 0 < k) (hf : 0 < f) (hne : k + k * (1 - f) / f ≠ 0) :
    k / (k + k * (1 - f) / f) = f := by
  field_simp
  ring

end ZoneRefiningOfSiliconWithEvaporation
